import Mathlib

/-!
# Entropy production with two forces and in gas effusion between two bulbs

Two forces x1 (fixed) and x2 (free) drive the fluxes l11·x1 + l12·x2 and l21·x1 + l22·x2. The entropy production is the sum of flux times force.

In the example, N₂ (classical rigid rotors) effuses through a small hole between bulb 1, held at temperature T₁, and bulb 2, held at fixed temperature T₂ and density. Φ₂ is the number of molecules leaving bulb 2 per time, μ the chemical potential, k Boltzmann's constant. The forces are fx = μ₁/(kT₁) − μ₂/(kT₂) and fy = 1 − T₂/T₁. Near equilibrium the particle flux is Φ₂(fx + 3fy) and the energy flux 3kT₂Φ₂(fx + 4fy). There fx relaxes from fx0 at time zero to xt at time tt, with rate constant gg = Φ₂/N₁ for N₁ molecules in bulb 1. The temperature ratio is rho = T₁/T₂.
-/

open Real

namespace EntropyProductionWithTwoForcesAnd

/-- For positive coefficients, the derivative of the entropy production with respect to the free force x2 is zero at x2 = −(l12 + l21)·x1/(2·l22). -/
theorem entropy_production_stationary_in_free_force (l11 l22 l12 l21 x1 : ℝ) (hl11 : 0 < l11) (hl22 : 0 < l22) (hl12 : 0 < l12)
    (hl21 : 0 < l21) :
    deriv (fun x2 ↦ l11 * x1 ^ 2 + (l12 + l21) * x1 * x2 + l22 * x2 ^ 2) ((-(l12 + l21)) * x1 / (2 * l22)) = 0 := by
  have hder : HasDerivAt (fun x2 ↦ l11 * x1 ^ 2 + (l12 + l21) * x1 * x2 + l22 * x2 ^ 2) _ ((-(l12 + l21)) * x1 / (2 * l22)) :=
    (((hasDerivAt_id' _).const_mul ((l12 + l21) * x1)).const_add (l11 * x1 ^ 2)).fun_add (((hasDerivAt_id' _).fun_pow 2).const_mul l22)
  rw [hder.deriv]
  grind

/-- The entropy production of the linear particle and energy fluxes, in units of kΦ₂, equals (fx + 3fy)² + 3fy². -/
theorem linear_effusion_entropy_production_eq_sum_of_squares (fx fy : ℝ) :
    fx * (fx + 3 * fy) + 3 * fy * (fx + 4 * fy) = (fx + 3 * fy) ^ 2 + 3 * fy ^ 2 := by
  ring

/-- While the free force relaxes exponentially towards −3fy, the time derivative of the linear-regime entropy production, in units of kΦ₂, is −2·gg·(xt + 3fy)². -/
theorem entropy_production_rate_of_change_during_relaxation (tt fy fx0 gg xt : ℝ) (htt : 0 < tt) (hgg : 0 < gg)
    (ext : xt = (-3) * fy + (fx0 + 3 * fy) * exp ((-gg) * tt)) :
    deriv (fun tt ↦ ((-3) * fy + (fx0 + 3 * fy) * exp ((-gg) * tt) + 3 * fy) ^ 2 + 3 * fy ^ 2) tt = (-2) * gg * (xt + 3 * fy) ^ 2 := by
  subst ext
  have hder : HasDerivAt (fun tt ↦ ((-3) * fy + (fx0 + 3 * fy) * exp ((-gg) * tt) + 3 * fy) ^ 2 + 3 * fy ^ 2) _ tt :=
    ((((((hasDerivAt_id' _).const_mul (-gg)).exp.const_mul (fx0 + 3 * fy)).const_add ((-3) * fy)).add_const (3 * fy)).fun_pow 2).add_const (3 * fy ^ 2)
  rw [hder.deriv]
  ring

/-- When equal numbers of molecules cross the hole in both directions, the entropy production of the full effusion rates, in units of kΦ₂, is 3(rho − 1)²/rho. -/
theorem effusion_entropy_production_at_zero_particle_flux (rho : ℝ) (hrho : 0 < rho) :
    (1 - 1) * (log 1 - 3 * log rho) + 3 * (1 * rho - 1) * (1 - 1 / rho) = 3 * (rho - 1) ^ 2 / rho := by
  field_simp
  ring

end EntropyProductionWithTwoForcesAnd
